import Mathlib

/-!
# Polarisation and interface charge of a strained nitride barrier with a zincblende reference

A wurtzite III-nitride barrier with relaxed in-plane lattice constant a is strained by s in both in-plane directions and by t along the z axis. Its formal polarisation along z is taken as (P0 + 2·g31·s + g33·t)/(1 + s)², where P0 is the relaxed value, g31 the proper in-plane piezoelectric constant and g33 the constant for strain along z. The zincblende reference has formal polarisation Ra = √3·q/(2a²) at a and Rs at a(1 + s), with q the elementary charge. PZ is P0 − Ra. The relaxed buffer below has in-plane constant a(1 + s) and formal polarisation PG + Rs. The interface charge per area, sx, is the buffer's formal polarisation minus the barrier's. c13 and c33 are the barrier's elastic constants, and h is −t/s, equal to 2·c13/c33 for a stress-free top face.
-/

open Real

namespace PolarisationAndInterfaceChargeOfA

/-- With the strain along z held at zero, the derivative of the formal polarisation with respect to the in-plane strain s is 2(g31 − P0) at s = 0. -/
theorem deriv_formal_polarisation_in_plane_strain (P0 g31 g33 : ℝ) (hne : (1 + 0) ^ 2 ≠ 0) :
    deriv (fun s ↦ (P0 + 2 * g31 * s + g33 * 0) / (1 + s) ^ 2) 0 = 2 * (g31 - P0) := by
  have hder : HasDerivAt (fun s ↦ (P0 + 2 * g31 * s + g33 * 0) / (1 + s) ^ 2) _ 0 :=
    ((((hasDerivAt_id' _).const_mul (2 * g31)).const_add P0).add_const (g33 * 0)).fun_div (((hasDerivAt_id' _).const_add 1).fun_pow 2) (by positivity)
  rw [hder.deriv]
  ring

/-- With the strain along z held at zero, the formal polarisation minus that of the zincblende reference at the same in-plane constant has the derivative 2(g31 − PZ) with respect to s at s = 0. -/
theorem deriv_zincblende_referenced_polarisation_in_plane_strain (a q PZ g31 g33 : ℝ) (ha : 0 < a) (hq : 0 < q) (hne : (1 + 0) ^ 2 ≠ 0)
    (hne1 : 2 * (a * (1 + 0)) ^ 2 ≠ 0) :
    deriv (fun s ↦ (PZ + √3 * q / (2 * a ^ 2) + 2 * g31 * s + g33 * 0) / (1 + s) ^ 2 - √3 * q / (2 * (a * (1 + s)) ^ 2)) 0 = 2 * (g31 - PZ) := by
  have hder : HasDerivAt (fun s ↦ (PZ + √3 * q / (2 * a ^ 2) + 2 * g31 * s + g33 * 0) / (1 + s) ^ 2 - √3 * q / (2 * (a * (1 + s)) ^ 2)) _ 0 :=
    (((((hasDerivAt_id' _).const_mul (2 * g31)).const_add (PZ + √3 * q / (2 * a ^ 2))).add_const (g33 * 0)).fun_div (((hasDerivAt_id' _).const_add 1).fun_pow 2) (by positivity)).fun_sub ((hasDerivAt_const _ (√3 * q)).fun_div (((((hasDerivAt_id' _).const_add 1).const_mul a).fun_pow 2).const_mul 2) (by positivity))
  rw [hder.deriv]
  field_simp
  ring

/-- The derivative with respect to t of the t-dependent part of the elastic energy density, 2·c13·s·t + c33·t²/2, is zero at t = −2·c13·s/c33. This derivative is the stress along z. -/
theorem stress_along_z_zero_at_relaxed_strain (s c13 c33 : ℝ) (hs : 0 < s) (hc13 : 0 < c13) (hc33 : 0 < c33) :
    deriv (fun t ↦ 2 * c13 * s * t + c33 * t ^ 2 / 2) ((-2) * c13 * s / c33) = 0 := by
  have hder : HasDerivAt (fun t ↦ 2 * c13 * s * t + c33 * t ^ 2 / 2) _ ((-2) * c13 * s / c33) :=
    ((hasDerivAt_id' _).const_mul (2 * c13 * s)).fun_add ((((hasDerivAt_id' _).fun_pow 2).const_mul c33).div_const 2)
  rw [hder.deriv]
  grind

/-- When the strain along z is −h·s, the derivative of the interface charge with respect to the in-plane strain s is −(2(g31 − PZ) − h·g33) at s = 0. -/
theorem deriv_interface_charge_in_plane_strain (a q h PZ PG g31 g33 : ℝ) (ha : 0 < a) (hq : 0 < q) (hh : 0 < h)
    (hne : 2 * (a * (1 + 0)) ^ 2 ≠ 0) (hne1 : (1 + 0) ^ 2 ≠ 0) :
    deriv (fun s ↦ PG + √3 * q / (2 * (a * (1 + s)) ^ 2) - (PZ + √3 * q / (2 * a ^ 2) + 2 * g31 * s + g33 * ((-h) * s)) / (1 + s) ^ 2) 0 = -(2 * (g31 - PZ) - h * g33) := by
  have hder : HasDerivAt (fun s ↦ PG + √3 * q / (2 * (a * (1 + s)) ^ 2) - (PZ + √3 * q / (2 * a ^ 2) + 2 * g31 * s + g33 * ((-h) * s)) / (1 + s) ^ 2) _ 0 :=
    (((hasDerivAt_const _ (√3 * q)).fun_div (((((hasDerivAt_id' _).const_add 1).const_mul a).fun_pow 2).const_mul 2) (by positivity)).const_add PG).fun_sub (((((hasDerivAt_id' _).const_mul (2 * g31)).const_add (PZ + √3 * q / (2 * a ^ 2))).fun_add (((hasDerivAt_id' _).const_mul (-h)).const_mul g33)).fun_div (((hasDerivAt_id' _).const_add 1).fun_pow 2) (by positivity))
  rw [hder.deriv]
  field_simp
  ring

/-- Under an in-plane stretch s, the change Rs − Ra of the reference polarisation exceeds its linear term −2·Ra·s by exactly Ra·s²(3 + 2s)/(1 + s)². -/
theorem reference_polarisation_change_beyond_linear_term (a q s Ra Rs : ℝ) (ha : 0 < a) (hq : 0 < q) (hs : 0 < s)
    (eRa : Ra = √3 * q / (2 * a ^ 2)) (eRs : Rs = √3 * q / (2 * (a * (1 + s)) ^ 2)) :
    Rs - Ra + 2 * Ra * s = Ra * s ^ 2 * (3 + 2 * s) / (1 + s) ^ 2 := by
  subst eRs eRa
  field_simp
  ring

/-- For a stretched barrier with strain −h·s along z, the reference polarisation cancels from the interface charge, which equals PG − (PZ + (2·g31 − h·g33)·s)/(1 + s)². -/
theorem interface_charge_without_reference_polarisation (a q s h PZ PG g31 g33 Rs sx : ℝ) (ha : 0 < a) (hq : 0 < q) (hs : 0 < s) (hh : 0 < h)
    (eRs : Rs = √3 * q / (2 * (a * (1 + s)) ^ 2))
    (esx : sx = PG + Rs - (PZ + √3 * q / (2 * a ^ 2) + 2 * g31 * s + g33 * ((-h) * s)) / (1 + s) ^ 2) :
    sx = PG - (PZ + (2 * g31 - h * g33) * s) / (1 + s) ^ 2 := by
  subst esx eRs
  field_simp
  ring

end PolarisationAndInterfaceChargeOfA
